import Mathlib

/-!
# Two parallel channels in the etching of polysilicon by Cl₂

n+ polysilicon is etched by Cl₂ without a plasma, at constant gas flux. The etch rate at temperature T is modelled as the sum of a weakly bound precursor channel, A exp(e1/kT), and an activated channel, B exp(−e2/kT), where k is the Boltzmann constant. The prefactors A and B and the energies e1 and e2 are positive and independent of temperature. The variable w stands for 1/kT. The symbols g1, g2, g3 and g4 are the etch rates at the temperatures T₀, T₀/2, T₀/3 and T₀/4, with T₀ a fixed reference temperature. The channel factors are x = exp(e1/kT₀) and y = exp(−e2/kT₀), so that the rate at T₀/n is A xⁿ + B yⁿ.
-/

open Real

namespace TwoParallelChannelsInTheEtching

/-- For the etch rates at T₀, T₀/2 and T₀/3, the combination g1·g3 − g2² equals A·B·x·y·(x − y)². -/
theorem rate_combination_eq_channel_parameters (A B x y g1 g2 g3 : ℝ) (hA : 0 < A) (hB : 0 < B) (hx : 0 < x) (hy : 0 < y)
    (eg1 : g1 = A * x + B * y) (eg2 : g2 = A * x ^ 2 + B * y ^ 2)
    (eg3 : g3 = A * x ^ 3 + B * y ^ 3) :
    g1 * g3 - g2 ^ 2 = A * B * x * y * (x - y) ^ 2 := by
  subst eg3 eg2 eg1
  ring

/-- The combination g1·g4 − g2·g3 of the etch rates equals the sum x + y of the channel factors times g1·g3 − g2². -/
theorem channel_factor_sum_relation (A B x y g1 g2 g3 g4 : ℝ) (hA : 0 < A) (hB : 0 < B) (hx : 0 < x) (hy : 0 < y)
    (eg1 : g1 = A * x + B * y) (eg2 : g2 = A * x ^ 2 + B * y ^ 2)
    (eg3 : g3 = A * x ^ 3 + B * y ^ 3) (eg4 : g4 = A * x ^ 4 + B * y ^ 4) :
    g1 * g4 - g2 * g3 = (x + y) * (g1 * g3 - g2 ^ 2) := by
  subst eg4 eg3 eg2 eg1
  ring

/-- The combination g2·g4 − g3² of the etch rates at T₀/2, T₀/3 and T₀/4 equals the product x·y of the channel factors times g1·g3 − g2². -/
theorem channel_factor_product_relation (A B x y g1 g2 g3 g4 : ℝ) (hA : 0 < A) (hB : 0 < B) (hx : 0 < x) (hy : 0 < y)
    (eg1 : g1 = A * x + B * y) (eg2 : g2 = A * x ^ 2 + B * y ^ 2)
    (eg3 : g3 = A * x ^ 3 + B * y ^ 3) (eg4 : g4 = A * x ^ 4 + B * y ^ 4) :
    g2 * g4 - g3 ^ 2 = x * y * (g1 * g3 - g2 ^ 2) := by
  subst eg4 eg3 eg2 eg1
  ring

/-- The derivative of the total etch rate with respect to w = 1/kT is A·e1·exp(e1·w) − B·e2·exp(−e2·w). -/
theorem deriv_etch_rate_wrt_inverse_thermal_energy (A B w e1 e2 : ℝ) (hA : 0 < A) (hB : 0 < B) (hw : 0 < w) (he1 : 0 < e1) (he2 : 0 < e2) :
    deriv (fun w ↦ A * exp (e1 * w) + B * exp ((-e2) * w)) w = A * e1 * exp (e1 * w) - B * e2 * exp ((-e2) * w) := by
  have hder : HasDerivAt (fun w ↦ A * exp (e1 * w) + B * exp ((-e2) * w)) _ w :=
    (((hasDerivAt_id' _).const_mul e1).exp.const_mul A).fun_add (((hasDerivAt_id' _).const_mul (-e2)).exp.const_mul B)
  rw [hder.deriv]
  ring

end TwoParallelChannelsInTheEtching
